import Mathlib

/-!
# Tapered supply vias: algebraic steps for bounding the ratio of least to uniform area

A stack of N tiers, each an equipotential drawing the same direct current, is fed from one end. Interface k, counted from the far end, carries k times that current. Its vias have a resistance inversely proportional to their total cross-section, with the same resistance–area product at every interface. At fixed total voltage drop, the total via area is least when the cross-sections are proportional to √k. The ratio of this least area to the area needed by uniform vias is η = 2S²/[N²(N + 1)], where S = Σ√k over k = 1, …, N. The theorems are algebraic steps in bounding η by means of (2/3)N√(N + 1) < S < (2/3)(N + 1)^(3/2). The positive real x stands for the interface number k in the first theorem and for the number of tiers N in the other two.
-/

open Real

namespace TaperedSupplyViasAlgebraicStepsFor

/-- For x > 0, the term √x of the sum S exceeds the telescoping term (2/3)[x√(x + 1) − (x − 1)√x] by exactly √x(√(x + 1) − √x)²/3. -/
theorem sqrt_minus_telescoping_term_eq (x : ℝ) (hx : 0 < x) :
    √x - 2 / 3 * (x * √(x + 1) - (x - 1) * √x) = √x * (√(x + 1) - √x) ^ 2 / 3 := by
  grind

/-- For x tiers, the expression 2S²/[x²(x + 1)] for the ratio of least to uniform via area equals 8/9 when S is replaced by its lower estimate (2/3)x√(x + 1). -/
theorem area_ratio_at_lower_sum_estimate (x : ℝ) (hx : 0 < x) :
    2 * (2 / 3 * x * √(x + 1)) ^ 2 / (x ^ 2 * (x + 1)) = 8 / 9 := by
  field_simp
  rw [Real.sq_sqrt (by positivity)]
  ring

/-- For x tiers, the expression 2S²/[x²(x + 1)] for the ratio of least to uniform via area equals (8/9)(1 + 1/x)² when S is replaced by its upper estimate (2/3)(x + 1)^(3/2). -/
theorem area_ratio_at_upper_sum_estimate (x : ℝ) (hx : 0 < x) :
    2 * (2 / 3 * (√(x + 1)) ^ 3) ^ 2 / (x ^ 2 * (x + 1)) = 8 / 9 * (1 + 1 / x) ^ 2 := by
  grind

end TaperedSupplyViasAlgebraicStepsFor
